import Mathlib

/-!
# Electron drift in a superlattice miniband

Electrons in a superlattice of period d occupy a single miniband with energy E(k) = (Δ/2)(1 − cos kd), where Δ is its width and k the wave number along the growth axis. A uniform, steady electric field of magnitude F exerts the force +eF on them along this axis. The electrons are non-degenerate, and collisions restore the equilibrium distribution f₀ with a constant relaxation time τ. The steady Boltzmann equation for the distribution f is then f + x df/dθ = f₀, with θ = kd. Its solution gives a drift velocity proportional to x/(1 + x²), with a prefactor independent of the field.

In the theorems, x = eFdτ/ħ is the dimensionless field, th is the phase θ = kd, and n is the order of a harmonic of the distribution in θ.
-/

open Real

namespace ElectronDriftInASuperlatticeMiniband

/-- For the source term cos(n·th), the response g = (cos(n·th) + n·x·sin(n·th))/(1 + n²x²) satisfies the steady Boltzmann equation g + x dg/dth = cos(n·th). -/
theorem harmonic_response_solves_steady_boltzmann_equation (x th n : ℝ) (hx : 0 < x) (hn : 0 < n) :
    (cos (n * th) + n * x * sin (n * th)) / (1 + n ^ 2 * x ^ 2) + x * deriv (fun th ↦ (cos (n * th) + n * x * sin (n * th)) / (1 + n ^ 2 * x ^ 2)) th = cos (n * th) := by
  have hder : HasDerivAt (fun th ↦ (cos (n * th) + n * x * sin (n * th)) / (1 + n ^ 2 * x ^ 2)) _ th :=
    (((hasDerivAt_id' _).const_mul n).cos.fun_add (((hasDerivAt_id' _).const_mul n).sin.const_mul (n * x))).div_const (1 + n ^ 2 * x ^ 2)
  rw [hder.deriv]
  field_simp
  ring

/-- The field factor x/(1 + x²) of the drift velocity has the derivative (1 − x²)/(1 + x²)² with respect to the dimensionless field x, for x > 0. -/
theorem deriv_drift_velocity_field_factor (x : ℝ) (hx : 0 < x) :
    deriv (fun x ↦ x / (1 + x ^ 2)) x = (1 - x ^ 2) / (1 + x ^ 2) ^ 2 := by
  have hder : HasDerivAt (fun x ↦ x / (1 + x ^ 2)) _ x :=
    (hasDerivAt_id' _).fun_div (((hasDerivAt_id' _).fun_pow 2).const_add 1) (by positivity)
  rw [hder.deriv]
  ring

end ElectronDriftInASuperlatticeMiniband
